import Mathlib

/-!
# Energy of a two-vibron bound state on a row of Si–H bonds

Two stretch quanta (vibrons) move on an infinite straight row of identical Si–H bonds. Each hops between neighbouring bonds with real amplitude J; their number is conserved, and they do not couple to lattice vibrations or electrons. Anharmonicity lowers the energy of a doubly excited bond by 2g, with g > 0. At fixed pair momentum K, the relative motion is that of one particle on a line with hopping amplitude t = 2J cos(K/2), here taken positive, and an extra energy −2g at separation zero. In the bound state the amplitude at separation r is proportional to zs^|r|, so zs is the ratio of the amplitude at separation 1 to that at separation 0. Pair energies are measured from 2E₀, where E₀ is the energy of one vibron on an isolated bond.
-/

open Real

namespace EnergyOfATwoVibronBound

/-- For the amplitude ratio zs = (g − √(g² + t²))/t, the pair energy 2·t·zs − 2g given by the equation at separation zero equals −2√(g² + t²). -/
theorem pair_energy_of_decaying_solution (g t zs : ℝ) (hg : 0 < g) (ht : 0 < t) (ezs : zs = (g - √(g ^ 2 + t ^ 2)) / t) :
    2 * t * zs - 2 * g = (-2) * √(g ^ 2 + t ^ 2) := by
  subst ezs
  field_simp
  ring

/-- The derivative of the pair energy −2√(g² + t²) with respect to the anharmonicity g, at fixed t, is −2g/√(g² + t²). -/
theorem deriv_pair_energy_wrt_anharmonicity (g t : ℝ) (hg : 0 < g) (ht : 0 < t) :
    deriv (fun g ↦ (-2) * √(g ^ 2 + t ^ 2)) g = (-2) * g / √(g ^ 2 + t ^ 2) := by
  have hder : HasDerivAt (fun g ↦ (-2) * √(g ^ 2 + t ^ 2)) _ g :=
    ((((hasDerivAt_id' _).fun_pow 2).add_const (t ^ 2)).sqrt (by positivity)).const_mul (-2)
  rw [hder.deriv]
  ring

end EnergyOfATwoVibronBound
